import Mathlib

/-!
# Dipole and quadrupole polynomials in the Coulomb coupling of a donor and an acceptor

An excited donor transfers energy to an acceptor through the Coulomb interaction of their non-overlapping transition charge densities. The acceptor lies at distance R along the z axis. The points r = (x, y, z) and r′ = (xp, yp, zp) are measured from the donor and acceptor centres along parallel axes; rsq = r², rpsq = r′², and sdot = r·r′.

In the Taylor series of the kernel 1/|R ẑ + r′ − r|, Tdd is R³ times the dipole–dipole term (linear in r and r′), and Tdq is R⁴ times the dipole–quadrupole term (linear in r, quadratic in r′). Their Cartesian forms, obtained by differentiation, are taken as given.

The quadrupole polynomials q0 = (3z² − r²)/2, q1 = √3xz, q2 = √3yz, q3 = √3(x² − y²)/2 and q4 = √3xy give the quadrupole moments when integrated over the density. qp0, qp1, qp2 are the first three evaluated at r′.
-/

open Real

namespace DipoleAndQuadrupolePolynomialsInThe

/-- The dipole–dipole numerator r·r′ − 3zz′ equals xx′ + yy′ − 2zz′. -/
theorem dipole_dipole_term_in_components (x y z xp yp zp Tdd sdot : ℝ) (eTdd : Tdd = x * xp + y * yp - 2 * z * zp)
    (esdot : sdot = x * xp + y * yp + z * zp) :
    sdot - 3 * z * zp = Tdd := by
  subst esdot eTdd
  ring

/-- The dipole–quadrupole numerator (15zz′² − 3zr′² − 6z′ r·r′)/2 equals 3z·qp0 − √3x·qp1 − √3y·qp2, a sum of products of a donor coordinate and an acceptor quadrupole polynomial. -/
theorem dipole_quadrupole_term_in_quadrupole_polynomials (x y z xp yp zp rpsq qp0 qp1 qp2 Tdq sdot : ℝ) (erpsq : rpsq = xp ^ 2 + yp ^ 2 + zp ^ 2)
    (eqp0 : qp0 = (3 * zp ^ 2 - rpsq) / 2) (eqp1 : qp1 = √3 * xp * zp)
    (eqp2 : qp2 = √3 * yp * zp) (eTdq : Tdq = 3 * z * qp0 - √3 * x * qp1 - √3 * y * qp2)
    (esdot : sdot = x * xp + y * yp + z * zp) :
    (15 * z * zp ^ 2 - 3 * z * rpsq - 6 * zp * sdot) / 2 = Tdq := by
  subst esdot eTdq eqp2 eqp1 eqp0 erpsq
  field_simp
  rw [Real.sq_sqrt (by positivity)]
  ring

/-- The squares of the five quadrupole polynomials at a point r sum to r⁴. -/
theorem sum_sq_quadrupole_polynomials_eq_radius_pow_four (x y z rsq q0 q1 q2 q3 q4 : ℝ) (ersq : rsq = x ^ 2 + y ^ 2 + z ^ 2)
    (eq0 : q0 = (3 * z ^ 2 - rsq) / 2) (eq1 : q1 = √3 * x * z) (eq2 : q2 = √3 * y * z)
    (eq3 : q3 = √3 * (x ^ 2 - y ^ 2) / 2) (eq4 : q4 = √3 * x * y) :
    q0 ^ 2 + q1 ^ 2 + q2 ^ 2 + q3 ^ 2 + q4 ^ 2 = rsq ^ 2 := by
  subst eq4 eq3 eq2 eq1 eq0 ersq
  field_simp
  rw [Real.sq_sqrt (by positivity)]
  ring

end DipoleAndQuadrupolePolynomialsInThe
